import Mathlib

/-!
# Interface-trap conductance and trap occupancy in a MOS capacitor

In a MOS capacitor, the oxide capacitance a lies in series with the interface admittance. All capacitances and admittances are per unit area, and ω is the angular frequency.

In the first theorem the interface has the semiconductor capacitance s in parallel with a conductance, and g is this conductance divided by ω. The series connection then gives a²g/((a + s)² + g²) for the measured conductance divided by ω.

In the second theorem the interface has one trap level: the trap capacitance q in series with a resistance, this branch being parallel to s. Here pk is the maximum over frequency of the measured conductance divided by ω.

In the third theorem u is the Fermi energy minus the trap energy, divided by k_BT, and occ is the equilibrium occupancy of the trap level, with any degeneracy factor absorbed in the trap energy.
-/

open Real

namespace InterfaceTrapConductanceAndTrapOccupancy

/-- The measured conductance divided by ω and by a² is g/((a + s)² + g²). Subtracting it from 1/(2(a + s)) gives (a + s − g)² divided by 2(a + s)((a + s)² + g²). -/
theorem conductance_bound_sub_value_eq_square_div (a s g : ℝ) (ha : 0 < a) (hs : 0 < s) (hg : 0 < g) :
    1 / (2 * (a + s)) - g / ((a + s) ^ 2 + g ^ 2) = (a + s - g) ^ 2 / (2 * (a + s) * ((a + s) ^ 2 + g ^ 2)) := by
  field_simp
  ring

/-- At fixed a and s, the derivative of ln pk with respect to ln q, written as (q/pk) · dpk/dq, equals (a + s)/(a + s + q). -/
theorem log_peak_deriv_log_trap_capacitance (a s q pk : ℝ) (ha : 0 < a) (hs : 0 < s) (hq : 0 < q)
    (epk : pk = a ^ 2 * q / (2 * (a + s) * (a + s + q))) :
    q * deriv (fun q ↦ a ^ 2 * q / (2 * (a + s) * (a + s + q))) q / pk = (a + s) / (a + s + q) := by
  subst epk
  have hder : HasDerivAt (fun q ↦ a ^ 2 * q / (2 * (a + s) * (a + s + q))) _ q :=
    ((hasDerivAt_id' _).const_mul (a ^ 2)).fun_div (((hasDerivAt_id' _).const_add (a + s)).const_mul (2 * (a + s))) (by positivity)
  rw [hder.deriv]
  field_simp
  ring

/-- The derivative of the trap occupancy 1/(1 + exp(−u)) with respect to u equals occ(1 − occ). -/
theorem deriv_trap_occupancy_eq_occ_mul_one_sub_occ (u occ : ℝ) (eocc : occ = 1 / (1 + exp (-u))) :
    deriv (fun u ↦ 1 / (1 + exp (-u))) u = occ * (1 - occ) := by
  subst eocc
  have hder : HasDerivAt (fun u ↦ 1 / (1 + exp (-u))) _ u :=
    (hasDerivAt_const _ 1).fun_div ((hasDerivAt_id' _).fun_neg.exp.const_add 1) (by positivity)
  rw [hder.deriv]
  field_simp
  ring

end InterfaceTrapConductanceAndTrapOccupancy
